import Mathlib

/-!
# Oxygen vacancies in an oxide film on an oxygen-scavenging electrode

An oxide film in equilibrium with a metal/oxide electrode has one oxygen site and two conduction spin states per cell. Moving an O atom to the electrode leaves a doubly charged vacancy and two conduction electrons, at free energy cost Δ. The symbol ws is the Boltzmann factor exp(−Δ/kT), with kT the thermal energy. A single neutral cell has partition function Z = 1 + ws and mean vacancy fraction ws·d(ln Z)/dws.

In a dilute variant, each vacancy can bind non-interacting electrons in two spin states. Here ys is the occupation of a conduction state, giving 2·ys conduction electrons per cell, and us is the ratio of the probabilities that a bound spin state is occupied and empty. Doubly charged vacancies have site fraction ws/ys², and singly charged ones 2·us times that, so the vacancy charge per cell is (ws/ys²)(2 + 2·us) elementary charges.
-/

open Real

namespace OxygenVacanciesInAnOxideFilm

/-- For a single cell with partition function 1 + ws and ws > 0, the mean vacancy fraction ws·d ln(1 + ws)/dws equals ws/(1 + ws). -/
theorem single_cell_mean_vacancy_fraction (ws : ℝ) (hws : 0 < ws) :
    ws * deriv (fun ws ↦ log (1 + ws)) ws = ws / (1 + ws) := by
  have hder : HasDerivAt (fun ws ↦ log (1 + ws)) _ ws :=
    ((hasDerivAt_id' _).const_add 1).log (by positivity)
  rw [hder.deriv]
  ring

/-- For positive us and ys, if the Boltzmann factor is ys³/(1 + us), the charge per cell of the doubly and singly charged vacancies, in elementary charges, equals the number 2·ys of conduction electrons per cell. -/
theorem vacancy_charge_balances_conduction_electrons (us ys : ℝ) (hus : 0 < us) (hys : 0 < ys) :
    ys ^ 3 / (1 + us) / ys ^ 2 * (2 + 2 * us) = 2 * ys := by
  field_simp

end OxygenVacanciesInAnOxideFilm
